import Mathlib

/-!
# Volume change of a finite body containing a centre of dilatation

A point defect that pushes its neighbours outward equally in all directions sits inside a homogeneous, isotropic, linearly elastic body with a traction-free surface. In an unbounded medium, its displacement field carries a fixed volume through every closed surface around it. In the finite body, the total volume change is this volume times the image factor γ = 1 + 4μ/(3κ), where κ is the bulk modulus and μ the shear modulus.

Here mu is the shear modulus μ and nu is Poisson's ratio. Both Kiso and Kb stand for the bulk modulus κ; Kiso is the one expressed through mu and nu by the isotropic relation. P is the dipole strength of the defect, an energy, defined by the body force f = −P ∇δ(r). The volume carried in the unbounded medium is then P/(Kb + 4 mu/3).
-/

open Real

namespace VolumeChangeOfAFiniteBody

/-- With the bulk modulus expressed through the shear modulus and Poisson's ratio ν, the image factor 1 + 4μ/(3κ) equals 3(1 − ν)/(1 + ν). -/
theorem image_factor_eq_poisson_ratio_form (mu nu Kiso : ℝ) (hmu : 0 < mu) (hnu : 0 < nu) (hne : 3 * (1 - 2 * nu) ≠ 0)
    (hne1 : 3 * Kiso ≠ 0) (eKiso : Kiso = 2 * mu * (1 + nu) / (3 * (1 - 2 * nu))) :
    1 + 4 * mu / (3 * Kiso) = 3 * (1 - nu) / (1 + nu) := by
  subst eKiso
  field_simp
  ring

/-- The derivative of the image factor 3(1 − ν)/(1 + ν) with respect to Poisson's ratio ν is −6/(1 + ν)², for positive ν. -/
theorem deriv_image_factor_wrt_poisson_ratio (nu : ℝ) (hnu : 0 < nu) :
    deriv (fun nu ↦ 3 * (1 - nu) / (1 + nu)) nu = (-6) / (1 + nu) ^ 2 := by
  have hder : HasDerivAt (fun nu ↦ 3 * (1 - nu) / (1 + nu)) _ nu :=
    (((hasDerivAt_id' _).const_sub 1).const_mul 3).fun_div ((hasDerivAt_id' _).const_add 1) (by positivity)
  rw [hder.deriv]
  ring

/-- The image factor times the volume P/(κ + 4μ/3) carried in the unbounded medium equals P/κ, the dipole strength divided by the bulk modulus. -/
theorem image_factor_mul_direct_volume_eq_dipole_strength_div_bulk_modulus (mu Kb P : ℝ) (hmu : 0 < mu) (hKb : 0 < Kb) (hP : 0 < P) :
    (1 + 4 * mu / (3 * Kb)) * P / (Kb + 4 * mu / 3) = P / Kb := by
  field_simp

end VolumeChangeOfAFiniteBody
